import Mathlib

/-!
# Fowler–Nordheim voltage clamp of a gate oxide: two field derivatives

A copper line connected to a transistor gate collects positive charge from a plasma, over an area r times that of the gate oxide. The net plasma current density J is constant, and the charge leaves only through the oxide, by Fowler–Nordheim tunnelling with current density j = A·ff²·exp(−bb/ff). Here ff > 0 is the electric field in the oxide, that is, the gate-to-substrate voltage divided by the oxide thickness. The constant bb > 0 is the field in the tunnelling exponent, and the prefactor A does not depend on ff. At rest j = r·J, which fixes the field. At fixed J, the derivative of this resting field with respect to ln r is ff²/(bb + 2·ff).
-/

open Real

namespace FowlerNordheimVoltageClampOfA

/-- The derivative of the Fowler–Nordheim current density, divided by its prefactor A, with respect to the oxide field ff is (2·ff + bb)·exp(−bb/ff). -/
theorem deriv_fowler_nordheim_current_over_prefactor (ff bb : ℝ) (hff : 0 < ff) (hbb : 0 < bb) :
    deriv (fun ff ↦ ff ^ 2 * exp ((-bb) / ff)) ff = (2 * ff + bb) * exp ((-bb) / ff) := by
  have hder : HasDerivAt (fun ff ↦ ff ^ 2 * exp ((-bb) / ff)) _ ff :=
    ((hasDerivAt_id' _).fun_pow 2).fun_mul ((hasDerivAt_const _ (-bb)).fun_div (hasDerivAt_id' _) (by positivity)).exp
  rw [hder.deriv]
  field_simp
  ring

/-- The expression ff²/(bb + 2·ff), the slope of the resting field against ln r, has the derivative 2·ff·(bb + ff)/(bb + 2·ff)² with respect to the field ff. -/
theorem deriv_resting_field_slope (ff bb : ℝ) (hff : 0 < ff) (hbb : 0 < bb) :
    deriv (fun ff ↦ ff ^ 2 / (bb + 2 * ff)) ff = 2 * ff * (bb + ff) / (bb + 2 * ff) ^ 2 := by
  have hder : HasDerivAt (fun ff ↦ ff ^ 2 / (bb + 2 * ff)) _ ff :=
    ((hasDerivAt_id' _).fun_pow 2).fun_div (((hasDerivAt_id' _).const_mul 2).const_add bb) (by positivity)
  rw [hder.deriv]
  ring

end FowlerNordheimVoltageClampOfA
